import Mathlib

/-!
# Dwell-time ratio of a two-well magnetic layer in a field

A magnetic layer in thermal equilibrium switches between two wells, up and down. The ratio of its mean dwell times, up over down, is taken as the ratio of the wells' partition functions. The variable x is mb/kT, where b is the field along up, measured from the field at which the wells are level, k is Boltzmann's constant and T is the fixed temperature. In the rigid model, each well has one state, with moment m along up in the up well and −m in the down well. In the other model, each well has a second state, with moment u1·m in the up well and −u1·m in the down well. Its Boltzmann weight relative to the first state at x = 0 is w, the same in both wells. x, u1 and w are positive.
-/

open Real

namespace DwellTimeRatioOfATwo

/-- With two states in each well, the derivative of the logarithm of the dwell-time ratio with respect to x is the mean moment in the up well minus that in the down well, in units of m. -/
theorem deriv_log_dwell_ratio_eq_mean_moment_difference (x u1 w : ℝ) (hx : 0 < x) (hu1 : 0 < u1) (hw : 0 < w) :
    deriv (fun x ↦ log ((exp x + w * exp (u1 * x)) / (exp (-x) + w * exp ((-u1) * x)))) x = (exp x + u1 * w * exp (u1 * x)) / (exp x + w * exp (u1 * x)) + (exp (-x) + u1 * w * exp ((-u1) * x)) / (exp (-x) + w * exp ((-u1) * x)) := by
  have hder : HasDerivAt (fun x ↦ log ((exp x + w * exp (u1 * x)) / (exp (-x) + w * exp ((-u1) * x)))) _ x :=
    (((hasDerivAt_id' _).exp.fun_add (((hasDerivAt_id' _).const_mul u1).exp.const_mul w)).fun_div ((hasDerivAt_id' _).fun_neg.exp.fun_add (((hasDerivAt_id' _).const_mul (-u1)).exp.const_mul w)) (by positivity)).log (by positivity)
  rw [hder.deriv]
  field_simp
  ring

/-- For a rigid moment, the derivative of the logarithm of the dwell-time ratio with respect to x is 2. -/
theorem deriv_log_dwell_ratio_rigid_eq_two (x : ℝ) (hx : 0 < x) :
    deriv (fun x ↦ log (exp x / exp (-x))) x = 2 := by
  have hder : HasDerivAt (fun x ↦ log (exp x / exp (-x))) _ x :=
    ((hasDerivAt_id' _).exp.fun_div (hasDerivAt_id' _).fun_neg.exp (by positivity)).log (by positivity)
  rw [hder.deriv]
  field_simp
  ring

end DwellTimeRatioOfATwo
